import Mathlib

/-!
# Sneak currents in a selectorless array of magnetic tunnel junctions

In a square array, m word lines cross m bit lines (m ≥ 2), with one magnetic tunnel junction and no selector at each crossing. To read one cell, its word line is held at voltage v and its bit line at 0, while all other lines float. The wires are ideal, the junctions are ohmic, the currents are steady, and every unselected junction has the same resistance r. Current balance then puts the floating bit lines at m·v/(2m − 1) and the floating word lines at (m − 1)·v/(2m − 1). The sneak current is the current from the selected word line to the selected bit line through the unselected junctions. The shunt resistance r·(2m − 1)/(m − 1)² is v divided by this current.
-/

open Real

namespace SneakCurrentsInASelectorlessArray

/-- With the floating bit lines at m·v/(2m − 1), the total current leaving the selected word line through its m − 1 unselected junctions equals v divided by the shunt resistance r·(2m − 1)/(m − 1)². -/
theorem current_leaving_selected_word_line_eq_voltage_div_shunt (m v r : ℝ) (hm : 0 < m) (hv : 0 < v) (hr : 0 < r) (hne : 2 * m - 1 ≠ 0)
    (hne1 : r * (2 * m - 1) / (m - 1) ^ 2 ≠ 0) (hne2 : (m - 1) ^ 2 ≠ 0) :
    (m - 1) * (v - m * v / (2 * m - 1)) / r = v / (r * (2 * m - 1) / (m - 1) ^ 2) := by
  grind

/-- With the floating word lines at (m − 1)·v/(2m − 1), the total current reaching the selected bit line through its m − 1 unselected junctions equals v divided by the shunt resistance r·(2m − 1)/(m − 1)². -/
theorem current_reaching_selected_bit_line_eq_voltage_div_shunt (m v r : ℝ) (hm : 0 < m) (hv : 0 < v) (hr : 0 < r) (hne : 2 * m - 1 ≠ 0)
    (hne1 : r * (2 * m - 1) / (m - 1) ^ 2 ≠ 0) (hne2 : (m - 1) ^ 2 ≠ 0) :
    (m - 1) * ((m - 1) * v / (2 * m - 1)) / r = v / (r * (2 * m - 1) / (m - 1) ^ 2) := by
  field_simp

/-- Three groups in series, made of m − 1, (m − 1)² and m − 1 parallel junctions of resistance r, have the total resistance r·(2m − 1)/(m − 1)². -/
theorem series_of_three_junction_groups_eq_shunt (m r : ℝ) (hm : 0 < m) (hr : 0 < r) (hne : m - 1 ≠ 0) (hne1 : (m - 1) ^ 2 ≠ 0) :
    r / (m - 1) + r / (m - 1) ^ 2 + r / (m - 1) = r * (2 * m - 1) / (m - 1) ^ 2 := by
  field_simp
  ring

/-- The sneak current in units of v/r, which is (m − 1)²/(2m − 1), equals m/2 − 3/4 + 1/(4(2m − 1)). -/
theorem sneak_current_factor_expansion (m : ℝ) (hm : 0 < m) (hne : 2 * m - 1 ≠ 0) (hne1 : 4 * (2 * m - 1) ≠ 0) :
    (m - 1) ^ 2 / (2 * m - 1) = m / 2 - 3 / 4 + 1 / (4 * (2 * m - 1)) := by
  grind

end SneakCurrentsInASelectorlessArray
